import Mathlib

/-!
# Miller's backward recursion for a rigid rotor in an electric field: truncation error and the three-level model

A rigid rotor (rotational constant B, dipole μ, projection M=0) sits in a static field ℰ; w=μℰ/B, and en=E/B is its reduced energy. Its spherical-harmonic coefficients obey vₙ₊₁yₙ₊₁ − dₙyₙ + vₙyₙ₋₁ = 0 for n≥1, with dₙ=n(n+1)−en and vₙ=w·n/√(4n²−1); row 0 reads en=−v₁y₁/y₀. Here dA, dB are d₁, d₂, and vA, vB, vC are v₁, v₂, v₃. Miller's method sets the coefficient at level N+1 to zero and recurs downward. It gives y₁/y₀=K_N, the continued fraction −b₁/(a₁−b₂/(a₂−…)) cut off after a_N, where aₙ=−dₙ/vₙ₊₁ and bₙ=vₙ/vₙ₊₁. For the wanted solution f and an independent solution g, the symbols fz, fn, gz, gn mean f₀, fₙ, g₀, gₙ, and rho is the ratio f/g at level N+1. The three-level model keeps n=0,1,2.
-/

open Real

namespace MillerSBackwardRecursionForA

/-- For positive f₀, fₙ, g₀, gₙ and rho, and nonzero denominators, Miller's value f₀(fₙ − rho·gₙ)/(f₀ − rho·g₀) has the relative error rho·(g₀/f₀ − gₙ/fₙ)/(1 − rho·g₀/f₀) with respect to fₙ. -/
theorem miller_relative_error_formula (fz fn gz gn rho : ℝ) (hfz : 0 < fz) (hfn : 0 < fn) (hgz : 0 < gz) (hgn : 0 < gn)
    (hrho : 0 < rho) (hne : fz - rho * gz ≠ 0) (hne1 : 1 - rho * gz / fz ≠ 0) :
    fz * (fn - rho * gn) / (fz - rho * gz) / fn - 1 = rho * (gz / fz - gn / fn) / (1 - rho * gz / fz) := by
  field_simp
  ring

/-- For positive d₁, d₂, v₁, v₂, the three-level coefficients (f₀, f₁, f₂) = (d₁d₂ − v₂², v₁d₂, v₁v₂) satisfy row n = 1 of the recurrence, v₁f₀ + v₂f₂ = d₁f₁. -/
theorem three_level_coefficients_satisfy_row_one (dA dB vA vB : ℝ) (hdA : 0 < dA) (hdB : 0 < dB) (hvA : 0 < vA) (hvB : 0 < vB) :
    vA * (dA * dB - vB ^ 2) + vB * (vA * vB) = dA * (vA * dB) := by
  ring

/-- For positive d₁, d₂, v₁, v₂, v₃ and nonzero denominators, the approximant K₂ = −b₁/(a₁ − b₂/a₂) equals v₁d₂/(d₁d₂ − v₂²). -/
theorem second_approximant_closed_form (dA dB vA vB vC : ℝ) (hdA : 0 < dA) (hdB : 0 < dB) (hvA : 0 < vA) (hvB : 0 < vB)
    (hvC : 0 < vC) (hne : (-dA) / vB - vB / vC / ((-dB) / vC) ≠ 0) (hne1 : (-dB) / vC ≠ 0)
    (hne2 : dA * dB - vB ^ 2 ≠ 0) :
    (-(vA / vB)) / ((-dA) / vB - vB / vC / ((-dB) / vC)) = vA * dB / (dA * dB - vB ^ 2) := by
  grind

/-- For positive d₁, d₂, v₁, v₂ and nonzero denominators, the relative error of K₁ = v₁/d₁ with respect to the three-level value K₂ = v₁/(d₁ − v₂²/d₂) is −v₂²/(d₁d₂). -/
theorem first_approximant_error_relative_to_second (dA dB vA vB : ℝ) (hdA : 0 < dA) (hdB : 0 < dB) (hvA : 0 < vA) (hvB : 0 < vB)
    (hne : vA / (dA - vB ^ 2 / dB) ≠ 0) (hne1 : dA - vB ^ 2 / dB ≠ 0) :
    vA / dA / (vA / (dA - vB ^ 2 / dB)) - 1 = (-vB ^ 2) / (dA * dB) := by
  field_simp
  ring

/-- With v₂ = 2w/√15, d₁ = 2 − en and d₂ = 6 − en, the ratio v₂²/(d₁d₂) equals 4w²/(15(2 − en)(6 − en)), for w > 0 and en different from 2 and 6. -/
theorem three_level_error_ratio_in_field_and_energy (en w : ℝ) (hw : 0 < w) (hne : (2 - en) * (6 - en) ≠ 0)
    (hne1 : 15 * (2 - en) * (6 - en) ≠ 0) :
    (2 * w / √15) ^ 2 / ((2 - en) * (6 - en)) = 4 * w ^ 2 / (15 * (2 - en) * (6 - en)) := by
  field_simp
  rw [Real.sq_sqrt (by positivity)]
  ring

/-- At w² = 20, the three-level secular polynomial en(en − 2)(en − 6) − w²(3en/5 − 2) factorizes as (en + 2)(en² − 10en + 20). -/
theorem three_level_secular_cubic_factorization (en : ℝ) :
    en * (en - 2) * (en - 6) - 20 * (3 * en / 5 - 2) = (en + 2) * (en ^ 2 - 10 * en + 20) := by
  ring

end MillerSBackwardRecursionForA
